import Mathlib

/-!
# Generator-free chains in a resist copolymer with correlated neighbouring units

A polymer chain consists of units with a bound photoacid generator (G) and units without one (F). The sequence is first-order Markov, and chain lengths follow the most probable distribution, independently of composition. x is the fraction of G units, n the number-average chain length in units, and g the correlation coefficient of neighbouring units (covariance of their G-indicators divided by x(1 − x)). The number fraction of generator-free chains is taken as q(g) = (1 − x)/(1 + (n − 1)x(1 − g)), and the fraction of all units in such chains as q(g)²/(1 − x). qind is q(0), the value for independent units, and Bsym = (n − 1)x/(1 + (n − 1)x). For growth by the terminal model, v is the feed ratio of G to F monomer; rg and rf are the reactivity ratios of G and F chain ends (rate constant for adding the like monomer divided by that for the other).
-/

open Real

namespace GeneratorFreeChainsInAResist

/-- The derivative of the number fraction of generator-free chains with respect to the neighbour correlation g, taken at g = 0, is qind · Bsym. -/
theorem deriv_generator_free_number_fraction_at_zero_correlation (x n Bsym qind : ℝ) (hx : 0 < x) (hn : 0 < n) (hne : 1 + (n - 1) * x ≠ 0)
    (hne1 : 1 + (n - 1) * x * (1 - 0) ≠ 0) (eBsym : Bsym = (n - 1) * x / (1 + (n - 1) * x))
    (eqind : qind = (1 - x) / (1 + (n - 1) * x)) :
    deriv (fun g ↦ (1 - x) / (1 + (n - 1) * x * (1 - g))) 0 = qind * Bsym := by
  subst eqind eBsym
  have hder : HasDerivAt (fun g ↦ (1 - x) / (1 + (n - 1) * x * (1 - g))) _ 0 :=
    (hasDerivAt_const _ (1 - x)).fun_div ((((hasDerivAt_id' _).const_sub 1).const_mul ((n - 1) * x)).const_add 1) (by positivity)
  rw [hder.deriv]
  field_simp
  ring

/-- The derivative of the fraction of units in generator-free chains with respect to g, taken at g = 0, is 2 · Bsym times the fraction for independent units, qind²/(1 − x). -/
theorem deriv_generator_free_unit_fraction_at_zero_correlation (x n Bsym qind : ℝ) (hx : 0 < x) (hn : 0 < n) (hne : 1 + (n - 1) * x ≠ 0)
    (hne1 : 1 - x ≠ 0) (hne2 : 1 + (n - 1) * x * (1 - 0) ≠ 0)
    (eBsym : Bsym = (n - 1) * x / (1 + (n - 1) * x))
    (eqind : qind = (1 - x) / (1 + (n - 1) * x)) :
    deriv (fun g ↦ ((1 - x) / (1 + (n - 1) * x * (1 - g))) ^ 2 / (1 - x)) 0 = 2 * Bsym * qind ^ 2 / (1 - x) := by
  subst eqind eBsym
  have hder : HasDerivAt (fun g ↦ ((1 - x) / (1 + (n - 1) * x * (1 - g))) ^ 2 / (1 - x)) _ 0 :=
    (((hasDerivAt_const _ (1 - x)).fun_div ((((hasDerivAt_id' _).const_sub 1).const_mul ((n - 1) * x)).const_add 1) (by positivity)).fun_pow 2).div_const (1 - x)
  rw [hder.deriv]
  grind

/-- The neighbour correlation in the terminal model, written as one minus the probability that an F end adds G and minus the probability that a G end adds F, equals v(rg · rf − 1)/((1 + rg · v)(v + rf)). -/
theorem neighbour_correlation_from_reactivity_ratios (v rg rf : ℝ) (hv : 0 < v) (hrg : 0 < rg) (hrf : 0 < rf) :
    1 - v / (v + rf) - 1 / (1 + rg * v) = v * (rg * rf - 1) / ((1 + rg * v) * (v + rf)) := by
  field_simp
  ring

end GeneratorFreeChainsInAResist
